import Mathlib

/-!
# Film strain after bonding two wafers in a curved state

Two (001) wafers of one cubic crystal, stress-free when flat, have initial thicknesses h1 and h2. They slide freely while bent to spherical curvature k0 (positive with wafer 1 on the convex side), then bond without further slip. Linear elastic thin-plate theory applies, with in-plane strain positive in tension. The coordinate z is height above the bond: wafer 1 occupies 0 < z < h1 and wafer 2, the handle, −h2 < z < 0. Before bonding, each bends about its own midplane, giving strains k0(z − h1/2) and k0(z + h2/2). Bonding locks in the mismatch Δ = (h1 + h2)k0/2.

Wafer 1 is then thinned, without added stress, to a film of thickness t, and eta = t/h2. Zero net force and moment give the mean film strain −Δ(1 − δ), where δ = 1 − (1 − eta + eta²)/(1 + eta)³ is the fractional loss relative to the flat-handle value −Δ.
-/

open Real

namespace FilmStrainAfterBondingTwoWafers

/-- At bonding curvature k0 > 0, the strain of wafer 1 minus the handle's linear strain profile, extended to the same height z > 0, equals −(h1 + h2)k0/2 = −Δ, independent of z. -/
theorem bending_strain_profiles_differ_by_constant (z h1 h2 k0 : ℝ) (hz : 0 < z) (hh1 : 0 < h1) (hh2 : 0 < h2) (hk0 : 0 < k0) :
    k0 * (z - h1 / 2) - k0 * (z + h2 / 2) = (-(h1 + h2)) * k0 / 2 := by
  ring

/-- For eta > 0, the first-order fractional loss of mean film strain, 4·eta, minus the full loss δ equals eta²(10 + 11·eta + 4·eta²)/(1 + eta)³. -/
theorem first_order_strain_loss_minus_full_loss (eta : ℝ) (heta : 0 < eta) :
    4 * eta - (1 - (1 - eta + eta ^ 2) / (1 + eta) ^ 3) = eta ^ 2 * (10 + 11 * eta + 4 * eta ^ 2) / (1 + eta) ^ 3 := by
  field_simp
  ring

end FilmStrainAfterBondingTwoWafers
